import Mathlib

/-!
# Potential versus density superposition in two-centre matrix elements: an exchange identity and level shifts

A two-centre tight-binding element can be built by adding two atomic potentials (potential superposition) or by forming the potential of the summed densities (density superposition). With the same orbitals, densities and functional, only the exchange-correlation parts differ.

Local-density exchange comes from the spin-unpolarised uniform electron gas, whose exchange energy contains the integral of j₁(x)²/x. Here x is the Fermi wavenumber times the distance between two points, and j₀(x) = sin x/x and j₁(x) = sin x/x² − cos x/x are spherical Bessel functions.

For an isolated block of two normalised s orbitals, so is the overlap integral, ee the common on-site element (the same in both schemes), hh the off-diagonal element in potential superposition, and hh + dd that in density superposition. The even and odd combinations are taken to have energies (ee ± H)/(1 ± so), where H is the off-diagonal element.
-/

open Real

namespace PotentialVersusDensitySuperpositionInTwo

/-- For x > 0, the derivative of j₀(x)² + j₁(x)² with respect to x is −4 j₁(x)²/x. -/
theorem deriv_spherical_bessel_sum_of_squares (x : ℝ) (hx : 0 < x) :
    deriv (fun x ↦ (sin x / x) ^ 2 + (sin x / x ^ 2 - cos x / x) ^ 2) x = (-4) * (sin x / x ^ 2 - cos x / x) ^ 2 / x := by
  have hder : HasDerivAt (fun x ↦ (sin x / x) ^ 2 + (sin x / x ^ 2 - cos x / x) ^ 2) _ x :=
    (((hasDerivAt_id' _).sin.fun_div (hasDerivAt_id' _) (by positivity)).fun_pow 2).fun_add ((((hasDerivAt_id' _).sin.fun_div ((hasDerivAt_id' _).fun_pow 2) (by positivity)).fun_sub ((hasDerivAt_id' _).cos.fun_div (hasDerivAt_id' _) (by positivity))).fun_pow 2)
  rw [hder.deriv]
  grind

/-- For positive overlap so, changing the off-diagonal element from hh to hh + dd changes the energy of the even combination by dd/(1 + so). -/
theorem even_level_shift (so ee hh dd : ℝ) (hso : 0 < so) :
    (ee + hh + dd) / (1 + so) - (ee + hh) / (1 + so) = dd / (1 + so) := by
  ring

/-- For positive overlap so different from 1, changing the off-diagonal element from hh to hh + dd changes the energy of the odd combination by −dd/(1 − so). -/
theorem odd_level_shift (so ee hh dd : ℝ) (hso : 0 < so) (hne : 1 - so ≠ 0) :
    (ee - hh - dd) / (1 - so) - (ee - hh) / (1 - so) = (-dd) / (1 - so) := by
  ring

end PotentialVersusDensitySuperpositionInTwo
